import Mathlib

/-!
# London formula for the doublets of three s electrons

Three atoms with clamped nuclei, each with one valence s electron, form a triangle. In the London approximation, overlaps and cyclic-permutation integrals are neglected, giving the spin Hamiltonian H = Q − Ja·P₁₂ − Jb·P₂₃ − Jc·P₃₁. Here Q is the Coulomb integral, Pᵢⱼ exchanges spins i and j, and Ja, Jb, Jc are the real exchange integrals of the atom pairs 12, 23, 31.

In the doublet basis u = (↑↓↑ − ↓↑↑)/√2, v = (↓↑↑ + ↑↓↑ − 2↑↑↓)/√6, the Hamiltonian is Q times the unit matrix minus [[xs, ys], [ys, −xs]], with xs = (Jb + Jc)/2 − Ja and ys = √3(Jc − Jb)/2. The doublet energies are Q ± ρ, where ρ = √(xs² + ys²) is half their gap. The theorems take these expressions for xs and ys as hypotheses and prove algebraic identities from them.
-/

open Real

namespace LondonFormulaForTheDoubletsOf

/-- The squared half gap of the doublets, xs² + ys², equals the sum of the squares of the three exchange integrals minus the sum of their three pairwise products. -/
theorem half_gap_sq_in_exchange_integrals (Ja Jb Jc xs ys : ℝ) (exs : xs = (Jb + Jc) / 2 - Ja) (eys : ys = √3 * (Jc - Jb) / 2) :
    xs ^ 2 + ys ^ 2 = Ja ^ 2 + Jb ^ 2 + Jc ^ 2 - Ja * Jb - Jb * Jc - Jc * Ja := by
  subst eys exs
  field_simp
  rw [Real.sq_sqrt (by positivity)]
  ring

/-- The squared half gap xs² + ys² equals the square of the sum of the exchange integrals minus three times the sum of their pairwise products. -/
theorem half_gap_sq_eq_exchange_sum_sq_sub_three_pair_products (Ja Jb Jc xs ys : ℝ) (exs : xs = (Jb + Jc) / 2 - Ja) (eys : ys = √3 * (Jc - Jb) / 2) :
    xs ^ 2 + ys ^ 2 = (Ja + Jb + Jc) ^ 2 - 3 * (Ja * Jb + Jb * Jc + Jc * Ja) := by
  subst eys exs
  field_simp
  rw [Real.sq_sqrt (by positivity)]
  ring

/-- The exchange integral Ja of the pair 12 equals the mean of the three exchange integrals minus 2·xs/3. -/
theorem exchange_12_from_mean_and_doublet_matrix (Ja Jb Jc xs : ℝ) (exs : xs = (Jb + Jc) / 2 - Ja) :
    (Ja + Jb + Jc) / 3 - 2 * xs / 3 = Ja := by
  subst exs
  ring

/-- The exchange integral Jb of the pair 23 equals the mean of the three exchange integrals plus xs/3 minus ys/√3. -/
theorem exchange_23_from_mean_and_doublet_matrix (Ja Jb Jc xs ys : ℝ) (exs : xs = (Jb + Jc) / 2 - Ja) (eys : ys = √3 * (Jc - Jb) / 2) :
    (Ja + Jb + Jc) / 3 + xs / 3 - ys / √3 = Jb := by
  subst eys exs
  field_simp
  ring

/-- The exchange integral Jc of the pair 31 equals the mean of the three exchange integrals plus xs/3 plus ys/√3. -/
theorem exchange_31_from_mean_and_doublet_matrix (Ja Jb Jc xs ys : ℝ) (exs : xs = (Jb + Jc) / 2 - Ja) (eys : ys = √3 * (Jc - Jb) / 2) :
    (Ja + Jb + Jc) / 3 + xs / 3 + ys / √3 = Jc := by
  subst eys exs
  field_simp
  ring

end LondonFormulaForTheDoubletsOf
